import Mathlib

/-!
# Dopant diffusion from glass into silicon: interface concentration and parameter sensitivities

A dopant diffuses from glass, initially at uniform concentration c0s, into initially undoped silicon. Both media are infinitely thick, with constant diffusivities Dgs (glass) and Dss (silicon). At the fixed plane interface the flux is continuous and local equilibrium holds, with segregation ratio ks (silicon-side over glass-side concentration).

The following results of the error-function solution are taken as given. The silicon-side interface concentration is cssym = ks·c0s/(1 + bsym), where bsym = ks·√(Dss/Dgs). The glass-side interface concentration divided by c0s is fs = 1/(1 + bsym), so ks = cssym/(fs·c0s). The glass diffusivity inferred from the dose qs (dopant atoms per unit area in the silicon) after annealing time ts is Dgform = π·qs²/(4·ts·c0s²·(1 − fs)²). In the theorem about qs/(fs·c0s), however, qs is an arbitrary positive numerator.
-/

open Real

namespace DopantDiffusionFromGlassIntoSilicon

/-- The initial concentration in the glass divided by the silicon-side interface concentration equals 1/ks + √(Dss/Dgs). -/
theorem initial_over_silicon_interface_concentration (Dgs Dss ks c0s bsym cssym : ℝ) (hDgs : 0 < Dgs) (hDss : 0 < Dss) (hks : 0 < ks)
    (hc0s : 0 < c0s) (ebsym : bsym = ks * √(Dss / Dgs))
    (ecssym : cssym = ks * c0s / (1 + bsym)) :
    c0s / cssym = 1 / ks + √(Dss / Dgs) := by
  subst ecssym ebsym
  field_simp

/-- For fixed positive qs and c0s, the derivative of qs/(fs·c0s) with respect to fs, divided by that quotient, is −1/fs. With the silicon-side interface concentration as the numerator qs, the quotient is the formula for the segregation ratio. -/
theorem relative_sensitivity_of_segregation_formula_to_glass_fraction (c0s qs fs : ℝ) (hc0s : 0 < c0s) (hqs : 0 < qs) (hfs : 0 < fs) :
    deriv (fun fs ↦ qs / (fs * c0s)) fs / (qs / (fs * c0s)) = (-1) / fs := by
  have hder : HasDerivAt (fun fs ↦ qs / (fs * c0s)) _ fs :=
    (hasDerivAt_const _ qs).fun_div ((hasDerivAt_id' _).mul_const c0s) (by positivity)
  rw [hder.deriv]
  field_simp
  ring

/-- At fixed ts, c0s and fs, the logarithmic derivative of the inferred glass diffusivity with respect to the dose, ∂ln Dgform/∂ln qs, equals 2. -/
theorem log_sensitivity_of_glass_diffusivity_to_dose (ts c0s qs fs Dgform : ℝ) (hts : 0 < ts) (hc0s : 0 < c0s) (hqs : 0 < qs) (hfs : 0 < fs)
    (hne : 4 * ts * c0s ^ 2 * (1 - fs) ^ 2 ≠ 0) (hne1 : Dgform ≠ 0)
    (eDgform : Dgform = π * qs ^ 2 / (4 * ts * c0s ^ 2 * (1 - fs) ^ 2)) :
    qs * deriv (fun qs ↦ π * qs ^ 2 / (4 * ts * c0s ^ 2 * (1 - fs) ^ 2)) qs / Dgform = 2 := by
  subst eDgform
  have hder : HasDerivAt (fun qs ↦ π * qs ^ 2 / (4 * ts * c0s ^ 2 * (1 - fs) ^ 2)) _ qs :=
    (((hasDerivAt_id' _).fun_pow 2).const_mul π).div_const (4 * ts * c0s ^ 2 * (1 - fs) ^ 2)
  rw [hder.deriv]
  grind

/-- At fixed diffusivities and c0s, the logarithmic derivative of the silicon-side interface concentration with respect to the segregation ratio, ∂ln cssym/∂ln ks, equals 1/(1 + bsym). -/
theorem log_sensitivity_of_interface_concentration_to_segregation_ratio (Dgs Dss ks c0s bsym cssym : ℝ) (hDgs : 0 < Dgs) (hDss : 0 < Dss) (hks : 0 < ks)
    (hc0s : 0 < c0s) (ebsym : bsym = ks * √(Dss / Dgs))
    (ecssym : cssym = ks * c0s / (1 + bsym)) :
    ks * deriv (fun ks ↦ ks * c0s / (1 + ks * √(Dss / Dgs))) ks / cssym = 1 / (1 + bsym) := by
  subst ecssym ebsym
  have hder : HasDerivAt (fun ks ↦ ks * c0s / (1 + ks * √(Dss / Dgs))) _ ks :=
    ((hasDerivAt_id' _).mul_const c0s).fun_div (((hasDerivAt_id' _).mul_const (√(Dss / Dgs))).const_add 1) (by positivity)
  rw [hder.deriv]
  field_simp
  ring

end DopantDiffusionFromGlassIntoSilicon
